import Mathlib

/-!
# Exchange energy of the homogeneous electron gas

Electrons in a periodic cube of volume V, neutralized by a uniform positive background, fill a spin-unpolarized Fermi sphere of plane waves. Their Coulomb energy e²/r is regularized by a factor exp(−κr), with κ → 0 taken after V → ∞; v₀ = 4πe²/κ² is its zero-wave-vector Fourier component. Ns is the number of electrons, treated as a positive real number. kf is the Fermi wave number. The density kf³/(3π²) and the exchange energy per volume −e²kf⁴/(4π³) are taken as given; the theorems omit the factor e². The variable y = kf·r is the scaled distance from an electron. The spherical Bessel functions j₀(y) = sin y/y and j₁(y) = (sin y − y cos y)/y² are written out. The exchange hole is proportional to (j₁(y)/y)², and its Coulomb energy with the electron to the integral of j₁(y)²/y over y > 0.
-/

open Real

namespace ExchangeEnergyOfTheHomogeneousElectron

/-- In units of v₀/V, the background self-energy Ns²/2, the electron–background energy −Ns² and the zero-wave-vector electron repulsion Ns(Ns − 1)/2 add up to −Ns/2. -/
theorem zero_wave_vector_coefficients_sum (Ns : ℝ) (hNs : 0 < Ns) :
    Ns ^ 2 / 2 - Ns ^ 2 + Ns * (Ns - 1) / 2 = (-Ns) / 2 := by
  ring

/-- The exchange energy per volume, −kf⁴/(4π³), divided by the density kf³/(3π²) gives the exchange energy per electron, −3kf/(4π), both energies with the factor e² omitted. -/
theorem exchange_energy_per_volume_div_density (kf : ℝ) (hkf : 0 < kf) :
    (-kf ^ 4) / (4 * π ^ 3) / (kf ^ 3 / (3 * π ^ 2)) = (-3) * kf / (4 * π) := by
  field_simp

/-- For y > 0, the derivative of j₀(y)² + j₁(y)² with respect to y is −4j₁(y)²/y, which is −4 times the integrand in the Coulomb energy of an electron with its exchange hole. -/
theorem deriv_sum_of_squared_spherical_bessel (y : ℝ) (hy : 0 < y) :
    deriv (fun y ↦ (sin y / y) ^ 2 + ((sin y - y * cos y) / y ^ 2) ^ 2) y = (-4) * ((sin y - y * cos y) / y ^ 2) ^ 2 / y := by
  have hder : HasDerivAt (fun y ↦ (sin y / y) ^ 2 + ((sin y - y * cos y) / y ^ 2) ^ 2) _ y :=
    (((hasDerivAt_id' _).sin.fun_div (hasDerivAt_id' _) (by positivity)).fun_pow 2).fun_add ((((hasDerivAt_id' _).sin.fun_sub ((hasDerivAt_id' _).fun_mul (hasDerivAt_id' _).cos)).fun_div ((hasDerivAt_id' _).fun_pow 2) (by positivity)).fun_pow 2)
  rw [hder.deriv]
  grind

end ExchangeEnergyOfTheHomogeneousElectron
